import Mathlib

/-!
# Aluminium diffusion in silicon: the diffusivity ratio compared with the vacancy and interstitial fractions

Aluminium diffuses in silicon through interstitials and vacancies, and each contribution to its diffusivity is taken to be proportional to the concentration of that defect. In an inert anneal both defects have their equilibrium concentrations, and the diffusivity is D* = D_I* + D_V*. In the theorems, f = D_I*/D* is the interstitial fraction and 1 − f is the vacancy fraction. The supersaturations a = C_I/C_I* and b = C_V/C_V* are the interstitial and vacancy concentrations divided by their equilibrium values. In another ambient at the same temperature, the diffusivity D then obeys D/D* = f·a + (1 − f)·b. Vacancy injection, as assumed for nitridation, means b ≥ 1, and interstitial injection means a ≥ 1. Recombination equilibrium is not assumed. The two algebraic identities, stated for positive f, a and b, compare D/D* with each fraction.
-/

open Real

namespace AluminiumDiffusionInSiliconTheDiffusivity

/-- The diffusivity ratio D/D* minus the vacancy fraction 1 − f equals the interstitial contribution f·a plus the vacancy fraction times the excess vacancy supersaturation b − 1. -/
theorem diffusivity_ratio_minus_vacancy_fraction (f a b : ℝ) (hf : 0 < f) (ha : 0 < a) (hb : 0 < b) :
    f * a + (1 - f) * b - (1 - f) = f * a + (1 - f) * (b - 1) := by
  ring

/-- The diffusivity ratio D/D* minus the interstitial fraction f equals the interstitial fraction times the excess interstitial supersaturation a − 1, plus the vacancy contribution (1 − f)·b. -/
theorem diffusivity_ratio_minus_interstitial_fraction (f a b : ℝ) (hf : 0 < f) (ha : 0 < a) (hb : 0 < b) :
    f * a + (1 - f) * b - f = f * (a - 1) + (1 - f) * b := by
  ring

end AluminiumDiffusionInSiliconTheDiffusivity
